import Mathlib

/-!
# Growth rate and widening of a narrow semipolar crystal facet

A flat facet of width L, tilted by q (0<q<90°) from c, lies between wide c and m faces of an unstrained crystal, which grow at constant rates v_c and v_m. Its normal growth rate v_q determines dL/dt = (V−v_q)/(sin q cos q), where V = v_c cos q + v_m sin q. Assume a uniform, constant supersaturation ratio S>1, no diffusion between faces, and v_q = v₀(S−exp(λ/L))/(S−1), with v₀ the wide-facet rate. Here λ = ΩΔγ/(k_BT sin q cos q), Ω is the volume per formula unit, k_BT the thermal energy, and Δγ>0 the energy per area by which a staircase of c and m steps exceeds the facet.

In the theorems, sg is S−1, lm is the length λ, y is the inverse width 1/L, t is time, Li is the initial width, and bb is v₀λ/((S−1) sin q cos q).
-/

open Real

namespace GrowthRateAndWideningOfA

/-- The facet's relative growth rate v_q/v₀ = (S − exp(λy))/(S − 1) has derivative −λ/(S − 1) with respect to the inverse width y at y = 0, the wide-facet limit. -/
theorem relative_growth_rate_slope_at_zero_inverse_width (sg lm : ℝ) (hsg : 0 < sg) (hlm : 0 < lm) :
    deriv (fun y ↦ (1 + sg - exp (lm * y)) / sg) 0 = (-lm) / sg := by
  have hder : HasDerivAt (fun y ↦ (1 + sg - exp (lm * y)) / sg) _ 0 :=
    (((hasDerivAt_id' _).const_mul lm).exp.const_sub (1 + sg)).div_const sg
  rw [hder.deriv]
  norm_num

/-- The threshold value of v₀/V for widening, 1/(1 − f) with f = (exp(λy) − 1)/(S − 1), has derivative λ/(S − 1) with respect to the inverse width y at y = 0. -/
theorem widening_threshold_slope_at_zero_inverse_width (sg lm : ℝ) (hsg : 0 < sg) (hlm : 0 < lm) (hne : 1 - (exp (lm * 0) - 1) / sg ≠ 0) :
    deriv (fun y ↦ 1 / (1 - (exp (lm * y) - 1) / sg)) 0 = lm / sg := by
  have hder : HasDerivAt (fun y ↦ 1 / (1 - (exp (lm * y) - 1) / sg)) _ 0 :=
    (hasDerivAt_const _ 1).fun_div (((((hasDerivAt_id' _).const_mul lm).exp.sub_const 1).div_const sg).const_sub 1) (by positivity)
  rw [hder.deriv]
  norm_num

/-- For t > 0, the width L = √(Li² + 2·bb·t) satisfies dL/dt = bb/L, which is the width equation to first order in 1/L in the marginal case v₀ = V. -/
theorem square_root_width_solves_marginal_widening_equation (t Li bb : ℝ) (ht : 0 < t) (hLi : 0 < Li) (hbb : 0 < bb) :
    deriv (fun t ↦ √(Li ^ 2 + 2 * bb * t)) t = bb / √(Li ^ 2 + 2 * bb * t) := by
  have hder : HasDerivAt (fun t ↦ √(Li ^ 2 + 2 * bb * t)) _ t :=
    (((hasDerivAt_id' _).const_mul (2 * bb)).const_add (Li ^ 2)).sqrt (by positivity)
  rw [hder.deriv]
  ring

end GrowthRateAndWideningOfA
